import Mathlib

/-!
# Radiance of an isothermal plasma corona as a function of optical depth

A plane, static, isothermal plasma corona above a target emits a spectral line, viewed along the target normal. No light enters from the target. The absorber density falls exponentially with height, and the source function is assumed proportional to it, with value S₀ at the target. In the theorems, t > 0 is the total optical depth of the corona at a given wavelength. The transfer equation gives the emerging radiance S₀·F(t), where F(t) = (1 − (1 + t)·exp(−t))/t; this expression is taken as given. Scanning the wavelength across the line changes t at fixed S₀. Raising the density at fixed temperature, scale height and ratio of source function to density raises S₀ and t in proportion, so the radiance then follows t·F(t) = 1 − (1 + t)·exp(−t). The theorems compute derivatives of these functions with respect to t.
-/

open Real

namespace RadianceOfAnIsothermalPlasmaCorona

/-- For positive optical depth t, the derivative of the radiance factor F with respect to t is exp(−t) − F(t)/t. -/
theorem radiance_factor_deriv_eq_exp_neg_sub_factor_div_depth (t : ℝ) (ht : 0 < t) :
    deriv (fun t ↦ (1 - (1 + t) * exp (-t)) / t) t = exp (-t) - (1 - (1 + t) * exp (-t)) / t ^ 2 := by
  have hder : HasDerivAt (fun t ↦ (1 - (1 + t) * exp (-t)) / t) _ t :=
    ((((hasDerivAt_id' _).const_add 1).fun_mul (hasDerivAt_id' _).fun_neg.exp).const_sub 1).fun_div (hasDerivAt_id' _) (by positivity)
  rw [hder.deriv]
  field_simp
  ring

/-- For positive optical depth t, the derivative of the radiance factor F with respect to t is ((1 + t + t²)·exp(−t) − 1)/t². -/
theorem radiance_factor_deriv_closed_form (t : ℝ) (ht : 0 < t) :
    deriv (fun t ↦ (1 - (1 + t) * exp (-t)) / t) t = ((1 + t + t ^ 2) * exp (-t) - 1) / t ^ 2 := by
  have hder : HasDerivAt (fun t ↦ (1 - (1 + t) * exp (-t)) / t) _ t :=
    ((((hasDerivAt_id' _).const_add 1).fun_mul (hasDerivAt_id' _).fun_neg.exp).const_sub 1).fun_div (hasDerivAt_id' _) (by positivity)
  rw [hder.deriv]
  ring

/-- For positive optical depth t, the function 1 − (1 + t)·exp(−t), which the radiance follows when S₀ and t grow in proportion, has derivative t·exp(−t) with respect to t. -/
theorem density_scaled_radiance_deriv_eq_depth_mul_exp_neg (t : ℝ) (ht : 0 < t) :
    deriv (fun t ↦ 1 - (1 + t) * exp (-t)) t = t * exp (-t) := by
  have hder : HasDerivAt (fun t ↦ 1 - (1 + t) * exp (-t)) _ t :=
    (((hasDerivAt_id' _).const_add 1).fun_mul (hasDerivAt_id' _).fun_neg.exp).const_sub 1
  rw [hder.deriv]
  ring

end RadianceOfAnIsothermalPlasmaCorona
